import Mathlib

/-!
# Currents, junction law and terminal voltage of an abrupt p–n junction at any injection level

A steady, abrupt p–n junction obeys Boltzmann statistics and drift–diffusion with constant mobilities. The Debye length tends to zero; outside the junction layer the material is neutral. Here x is position, vt the thermal voltage, Cd and Ca the donor and acceptor densities, nᵢ the intrinsic density, ψ the electrostatic potential, and φₙ, φₚ the quasi-Fermi potentials. Electron and hole densities are n = nᵢ·exp((ψ−φₙ)/vt) and p = nᵢ·exp((φₚ−ψ)/vt). At the junction, U = φₚ−φₙ and mm = √(np). In the layer, th = (ψ−(φₙ+φₚ)/2)/vt. The hole density y at the layer's n-side edge obeys y(y+Cd) = nᵢ²·exp(U/vt).

The symmetric diode has equal dopings, equally wide p and n sides, ohmic contacts and no recombination. Its terminal voltage is V = U+2Δ, where Δ = vt·(2y/Cd−ln(y+Cd)) + const is the fall of φₙ across the n side. These relations are taken as given.
-/

open Real

namespace CurrentsJunctionLawAndTerminalVoltage

/-- For the test potentials ψ = sin x and φₙ = x², at x > 0, the electron drift–diffusion expression vt·n′ − n·ψ′ equals −n·φₙ′. Primes are derivatives in x, and the common factor nᵢ is dropped. -/
theorem electron_current_quasi_fermi_form_for_test_potentials (x vt : ℝ) (hx : 0 < x) (hvt : 0 < vt) :
    vt * deriv (fun x ↦ exp ((sin x - x ^ 2) / vt)) x - exp ((sin x - x ^ 2) / vt) * cos x = (-exp ((sin x - x ^ 2) / vt)) * 2 * x := by
  have hder : HasDerivAt (fun x ↦ exp ((sin x - x ^ 2) / vt)) _ x :=
    (((hasDerivAt_id' _).sin.fun_sub ((hasDerivAt_id' _).fun_pow 2)).div_const vt).exp
  rw [hder.deriv]
  field_simp
  ring

/-- For the test potentials ψ = sin x and φₚ = x², at x > 0, the hole drift–diffusion expression −(vt·p′ + p·ψ′) equals −p·φₚ′. Primes are derivatives in x, and the common factor nᵢ is dropped. -/
theorem hole_current_quasi_fermi_form_for_test_potentials (x vt : ℝ) (hx : 0 < x) (hvt : 0 < vt) :
    -(vt * deriv (fun x ↦ exp ((x ^ 2 - sin x) / vt)) x + exp ((x ^ 2 - sin x) / vt) * cos x) = (-exp ((x ^ 2 - sin x) / vt)) * 2 * x := by
  have hder : HasDerivAt (fun x ↦ exp ((x ^ 2 - sin x) / vt)) _ x :=
    ((((hasDerivAt_id' _).fun_pow 2).fun_sub (hasDerivAt_id' _).sin).div_const vt).exp
  rw [hder.deriv]
  field_simp
  ring

/-- For positive y and Cd, y times the y-derivative of ln(y(y+Cd)) equals (2y+Cd)/(y+Cd). By the junction law y(y+Cd) = nᵢ²·exp(U/vt), this is the slope of U/vt against ln y. -/
theorem splitting_slope_against_log_edge_hole_density (y Cd : ℝ) (hy : 0 < y) (hCd : 0 < Cd) :
    y * deriv (fun y ↦ log (y * (y + Cd))) y = (2 * y + Cd) / (y + Cd) := by
  have hder : HasDerivAt (fun y ↦ log (y * (y + Cd))) _ y :=
    ((hasDerivAt_id' _).fun_mul ((hasDerivAt_id' _).add_const Cd)).log (by positivity)
  rw [hder.deriv]
  field_simp
  ring

/-- With the p-side edge value θ₋ = −arsinh(Ca/(2·mm)), the function 2·mm·(cosh th − cosh θ₋) + Ca·(th − θ₋) has th-derivative 2·mm·sinh th + Ca, for positive th, mm and Ca. This derivative is n − p + Ca, the source term of Poisson's equation in the p half of the layer. -/
theorem p_side_layer_first_integral_derivative (th mm Ca : ℝ) (hth : 0 < th) (hmm : 0 < mm) (hCa : 0 < Ca) :
    deriv (fun th ↦ 2 * mm * (cosh th - cosh (-arsinh (Ca / (2 * mm)))) + Ca * (th - (-arsinh (Ca / (2 * mm))))) th = 2 * mm * sinh th + Ca := by
  have hder : HasDerivAt (fun th ↦ 2 * mm * (cosh th - cosh (-arsinh (Ca / (2 * mm)))) + Ca * (th - (-arsinh (Ca / (2 * mm))))) _ th :=
    (((hasDerivAt_id' _).cosh.sub_const (cosh (-arsinh (Ca / (2 * mm))))).const_mul (2 * mm)).fun_add (((hasDerivAt_id' _).sub_const (-arsinh (Ca / (2 * mm)))).const_mul Ca)
  rw [hder.deriv]
  ring

/-- For positive y and Cd, the y-derivative of 2y/Cd − ln(y+Cd) is (2y+Cd)/(Cd·(y+Cd)). In the symmetric diode this is the y-derivative of Δ/vt. -/
theorem neutral_region_drop_derivative_in_symmetric_diode (y Cd : ℝ) (hy : 0 < y) (hCd : 0 < Cd) :
    deriv (fun y ↦ 2 * y / Cd - log (y + Cd)) y = (2 * y + Cd) / (Cd * (y + Cd)) := by
  have hder : HasDerivAt (fun y ↦ 2 * y / Cd - log (y + Cd)) _ y :=
    (((hasDerivAt_id' _).const_mul 2).div_const Cd).fun_sub (((hasDerivAt_id' _).add_const Cd).log (by positivity))
  rw [hder.deriv]
  field_simp
  ring

/-- For positive y and Cd, the y-derivative of ln(y(y+Cd)) + 2·(2y/Cd − ln(y+Cd)), divided by the y-derivative of ln(y(y+Cd)) (assumed nonzero), equals 1 + 2y/Cd. This ratio is dV/dU for the symmetric diode (equal dopings, equal widths of the p and n sides, ohmic contacts, no recombination) at vanishing Debye length. -/
theorem terminal_voltage_slope_against_splitting_in_symmetric_diode (y Cd : ℝ) (hy : 0 < y) (hCd : 0 < Cd) (hne : deriv (fun y ↦ log (y * (y + Cd))) y ≠ 0) :
    deriv (fun y ↦ log (y * (y + Cd)) + 2 * (2 * y / Cd - log (y + Cd))) y / deriv (fun y ↦ log (y * (y + Cd))) y = 1 + 2 * y / Cd := by
  have hder1 : HasDerivAt (fun y ↦ log (y * (y + Cd)) + 2 * (2 * y / Cd - log (y + Cd))) _ y :=
    (((hasDerivAt_id' _).fun_mul ((hasDerivAt_id' _).add_const Cd)).log (by positivity)).fun_add (((((hasDerivAt_id' _).const_mul 2).div_const Cd).fun_sub (((hasDerivAt_id' _).add_const Cd).log (by positivity))).const_mul 2)
  have hder2 : HasDerivAt (fun y ↦ log (y * (y + Cd))) _ y :=
    ((hasDerivAt_id' _).fun_mul ((hasDerivAt_id' _).add_const Cd)).log (by positivity)
  rw [hder1.deriv, hder2.deriv]
  field_simp
  ring

end CurrentsJunctionLawAndTerminalVoltage
